import Mathlib

/-!
# Electromigration forces in a magnetic field

A metal carries current density Jx along x in a magnetic field Bz along z. Its degenerate electrons (charge −q, density n, mass m, Fermi speed vv) occupy one parabolic, isotropic band. An ion feels a direct force from the electric field and a wind force from scattered electrons; sg is its transport cross-section. The relaxation time is tau and the resistivity res.

In a model metal, ions of density ni and direct valence n/ni do all the scattering independently, with relaxation time tauS and resistivity rhoS. The Hall coefficient is rh.

Across a line closed at its sides, dilute mobile ions obey the Einstein relation: yy is the transverse position, fy the transverse force on an ion, kt the thermal energy k_B·T, dd the diffusivity, and cy the concentration at yy relative to that at position zero.
-/

open Real

namespace ElectromigrationForcesInAMagneticField

/-- The wind valence, defined as the wind force divided by the elementary charge, the resistivity and the current density, equals −n·ℓ·σ_tr. Here ℓ = vv·tau is the mean free path and σ_tr = sg. -/
theorem wind_valence_eq_neg_density_mul_path_mul_cross_section (q m tau n sg vv res : ℝ) (hq : 0 < q) (hm : 0 < m) (htau : 0 < tau) (hn : 0 < n)
    (hsg : 0 < sg) (hvv : 0 < vv) (eres : res = m / (n * q ^ 2 * tau)) :
    (-m) * vv * sg / (q ^ 2 * res) = (-n) * vv * tau * sg := by
  subst eres
  field_simp

/-- In the model metal, the direct force per volume along the current equals ni·m·vv·sg·Jx/q, the size of the wind force per volume. -/
theorem axial_direct_force_density_eq_wind_force_density_size (q m Jx n ni sg vv tauS rhoS : ℝ) (hq : 0 < q) (hm : 0 < m) (hJx : 0 < Jx) (hn : 0 < n)
    (hni : 0 < ni) (hsg : 0 < sg) (hvv : 0 < vv) (etauS : tauS = 1 / (ni * vv * sg))
    (erhoS : rhoS = m / (n * q ^ 2 * tauS)) :
    ni * (n / ni) * q * rhoS * Jx = ni * m * vv * sg * Jx / q := by
  subst erhoS etauS
  field_simp

/-- In the model metal, the direct force per volume exerted on the ions by the Hall field equals −Jx·Bz, the y component of the magnetic force per volume on the current. -/
theorem hall_force_density_on_ions_eq_magnetic_force_density (Bz q Jx n ni rh : ℝ) (hBz : 0 < Bz) (hq : 0 < q) (hJx : 0 < Jx) (hn : 0 < n)
    (hni : 0 < ni) (erh : rh = (-1) / (n * q)) :
    ni * (n / ni) * q * rh * Jx * Bz = (-Jx) * Bz := by
  subst erh
  field_simp

/-- For the relative concentration profile exp(fy·y/kt), the diffusivity times the concentration gradient at yy equals the drift term dd·fy·cy/kt. -/
theorem diffusion_balances_drift_for_exponential_profile (yy fy kt dd cy : ℝ) (hyy : 0 < yy) (hfy : 0 < fy) (hkt : 0 < kt) (hdd : 0 < dd)
    (ecy : cy = exp (fy * yy / kt)) :
    dd * deriv (fun yy ↦ exp (fy * yy / kt)) yy = dd * fy * cy / kt := by
  subst ecy
  have hder : HasDerivAt (fun yy ↦ exp (fy * yy / kt)) _ yy :=
    (((hasDerivAt_id' _).const_mul fy).div_const kt).exp
  rw [hder.deriv]
  ring

end ElectromigrationForcesInAMagneticField
